import Mathlib

/-!
# Derivatives of the lower hybridized band in the mean-field Kondo lattice

In a Kondo lattice, a conduction band is coupled by antiferromagnetic exchange to one localized spin per site. The spins are represented by f fermions. In the limit of many flavours, with a spatially uniform mean field, each band state of bare energy e1 mixes with one f state at the level ef through a real hybridization matrix element r. This gives two quasiparticle energies E± = (e1 + ef ± Wf)/2, where Wf = √((e1 − ef)² + 4r²) is the splitting between them. The theorems give derivatives of the lower energy E₋ = (e1 + ef − Wf)/2, with Wf varying according to this formula. Both assume that e1, ef and r are positive and that Wf is nonzero.
-/

open Real

namespace DerivativesOfTheLowerHybridizedBand

/-- At fixed e1 and ef, half the derivative of the lower quasiparticle energy E₋ with respect to the hybridization r equals −r/Wf. -/
theorem half_deriv_lower_band_energy_wrt_hybridization (e1 ef r Wf : ℝ) (he1 : 0 < e1) (hef : 0 < ef) (hr : 0 < r) (hne : Wf ≠ 0)
    (eWf : Wf = √((e1 - ef) ^ 2 + 4 * r ^ 2)) :
    deriv (fun r ↦ (e1 + ef - √((e1 - ef) ^ 2 + 4 * r ^ 2)) / 2) r / 2 = (-r) / Wf := by
  subst eWf
  have hder : HasDerivAt (fun r ↦ (e1 + ef - √((e1 - ef) ^ 2 + 4 * r ^ 2)) / 2) _ r :=
    ((((((hasDerivAt_id' _).fun_pow 2).const_mul 4).const_add ((e1 - ef) ^ 2)).sqrt (by positivity)).const_sub (e1 + ef)).div_const 2
  rw [hder.deriv]
  ring

/-- At fixed ef and r, the derivative of the lower quasiparticle energy E₋ with respect to the bare band energy e1 equals (1 − (e1 − ef)/Wf)/2. -/
theorem deriv_lower_band_energy_wrt_bare_energy (e1 ef r Wf : ℝ) (he1 : 0 < e1) (hef : 0 < ef) (hr : 0 < r) (hne : Wf ≠ 0)
    (eWf : Wf = √((e1 - ef) ^ 2 + 4 * r ^ 2)) :
    deriv (fun e1 ↦ (e1 + ef - √((e1 - ef) ^ 2 + 4 * r ^ 2)) / 2) e1 = (1 - (e1 - ef) / Wf) / 2 := by
  subst eWf
  have hder : HasDerivAt (fun e1 ↦ (e1 + ef - √((e1 - ef) ^ 2 + 4 * r ^ 2)) / 2) _ e1 :=
    (((hasDerivAt_id' _).add_const ef).fun_sub (((((hasDerivAt_id' _).sub_const ef).fun_pow 2).add_const (4 * r ^ 2)).sqrt (by positivity))).div_const 2
  rw [hder.deriv]
  ring

end DerivativesOfTheLowerHybridizedBand
